import Mathlib

/-!
# Hartree–Fock energies of two electrons on a point impurity in a quantum wire

Two electrons in one parabolic subband of an infinite wire, with effective mass m*, are attracted by an impurity −λδ(X) and repel each other through gδ(X₁−X₂). The symbol z is the dimensionless impurity strength λ/g > 0. Energies are in units of m*g²/ħ², and x is position in units of ħ²/(m*g).

The following expressions are taken as given. For z > 1/2, the closed-shell Hartree–Fock state, with both electrons in one orbital with opposite spins, has orbital energy ε = −(z − 1/2)²/2, repulsion energy J = z/2 − 1/6 and total energy E = −z² + z/2 − 1/12. One electron frozen in that orbital has energy ε − J, while a lone electron in the impurity's bound state has energy −z²/2. Both electrons in the trial orbital √ζ·exp(−ζ|x|) have total energy ζ² − 2zζ + ζ/2. The theorems are algebraic identities between these expressions.
-/

open Real

namespace HartreeFockEnergiesOfTwoElectrons

/-- At the exponent ζ = z − 1/4, the trial energy ζ² − 2zζ + ζ/2 of the exponential orbital equals the Hartree–Fock energy E = −z² + z/2 − 1/12 plus 1/48. -/
theorem single_exponential_energy_eq_hartree_fock_add_one_over_48 (z : ℝ) (hz : 0 < z) :
    (z - 1 / 4) ^ 2 - 2 * z * (z - 1 / 4) + (z - 1 / 4) / 2 = (-z ^ 2) + z / 2 - 1 / 12 + 1 / 48 := by
  ring

/-- The energy ε − J of one electron frozen in the Hartree–Fock orbital exceeds the one-electron bound-state energy −z²/2 by 1/24, independently of z. -/
theorem frozen_orbital_energy_eq_bound_state_add_one_over_24 (z : ℝ) (hz : 0 < z) :
    (-(z - 1 / 2) ^ 2) / 2 - (z / 2 - 1 / 6) = (-z ^ 2) / 2 + 1 / 24 := by
  ring

end HartreeFockEnergiesOfTwoElectrons
